import Mathlib

/-!
# Exit energy of an ion backscattered at a given depth

In medium-energy ion scattering, an ion of initial energy Es enters a flat, uniform target on a straight line, scatters once elastically at depth xs, and leaves on a straight line. On both legs the energy loss per unit path length is ks·√E, where E is the current energy and ks a constant. So √E falls by ks/2 per unit path length; straggling is neglected. The angles b1 and b2 of the incoming and outgoing paths are measured from the surface normal, giving path lengths xs/cos b1 and xs/cos b2. The collision multiplies the energy by the kinematic factor K, and hence √E by qs = √K. Provided the ion escapes, its exit energy E₁ obeys √E₁ = qs·(√Es − ks·xs/(2 cos b1)) − ks·xs/(2 cos b2). The comments use the geometric factor G = qs/cos b1 + 1/cos b2.
-/

open Real

namespace ExitEnergyOfAnIonBackscattered

/-- The inward loss, the collision and the outward loss combine so that the square root of the exit energy is linear in depth: √E₁ = qs·√Es − ks·xs·G/2. -/
theorem sqrt_exit_energy_linear_in_depth (xs ks Es qs b1 b2 : ℝ) (hxs : 0 < xs) (hks : 0 < ks) (hEs : 0 < Es) (hqs : 0 < qs)
    (hb1 : 0 < b1) (hb2 : 0 < b2) (hne : 2 * cos b1 ≠ 0) (hne1 : 2 * cos b2 ≠ 0)
    (hne2 : cos b1 ≠ 0) (hne3 : cos b2 ≠ 0) :
    qs * (√Es - ks * xs / (2 * cos b1)) - ks * xs / (2 * cos b2) = qs * √Es - ks * xs * (qs / cos b1 + 1 / cos b2) / 2 := by
  ring

/-- The derivative of the exit energy E₁ with respect to the scattering depth xs is −ks·G·√E₁, with √E₁ = qs·√Es − ks·xs·G/2. -/
theorem deriv_exit_energy_wrt_depth (xs ks Es qs b1 b2 : ℝ) (hxs : 0 < xs) (hks : 0 < ks) (hEs : 0 < Es) (hqs : 0 < qs)
    (hb1 : 0 < b1) (hb2 : 0 < b2) (hne : 2 * cos b1 ≠ 0) (hne1 : 2 * cos b2 ≠ 0)
    (hne2 : cos b1 ≠ 0) (hne3 : cos b2 ≠ 0) :
    deriv (fun xs ↦ (qs * (√Es - ks * xs / (2 * cos b1)) - ks * xs / (2 * cos b2)) ^ 2) xs = (-ks) * (qs / cos b1 + 1 / cos b2) * (qs * √Es - ks * xs * (qs / cos b1 + 1 / cos b2) / 2) := by
  have hder : HasDerivAt (fun xs ↦ (qs * (√Es - ks * xs / (2 * cos b1)) - ks * xs / (2 * cos b2)) ^ 2) _ xs :=
    ((((((hasDerivAt_id' _).const_mul ks).div_const (2 * cos b1)).const_sub (√Es)).const_mul qs).fun_sub (((hasDerivAt_id' _).const_mul ks).div_const (2 * cos b2))).fun_pow 2
  rw [hder.deriv]
  ring

end ExitEnergyOfAnIonBackscattered
